import Mathlib

/-!
# Sublimation Rate of a Solid Layer and the Smallest Temperature Swing for Its Release

A solid layer sublimes into vacuum at a rate independent of the amount left. It may lose at most a fraction ε during a hold of length t₁ at absolute temperature Ta, and a hold of length t₂ at a higher temperature must be able to remove all of it.

The rate is proportional to p/√T, where the vapour pressure p is proportional to exp(−H/(RT)), with constant molar enthalpy of sublimation H and gas constant R. Constant factors of the rate are omitted. In the theorems, b = H/R, z is the absolute temperature T, and be is its reciprocal 1/T.

For the temperature swing, the factor 1/√T is neglected. Then s = (R/H) ln(t₁/(ε t₂)) is the smallest allowed difference between the reciprocal temperatures of the two holds, and the lowest release temperature is Ta/(1 − s·Ta), provided s·Ta < 1.
-/

open Real

namespace SublimationRateOfASolidLayer

/-- The lowest release temperature Ta/(1 − s·Ta) minus the temperature Ta of the first hold equals s·Ta²/(1 − s·Ta). -/
theorem smallest_temperature_swing_eq (Ta s : ℝ) (hTa : 0 < Ta) (hs : 0 < s) (hne : 1 - s * Ta ≠ 0) :
    Ta / (1 - s * Ta) - Ta = s * Ta ^ 2 / (1 - s * Ta) := by
  grind

/-- The derivative of the logarithm of the sublimation rate with respect to temperature is H/(RT²) − 1/(2T). -/
theorem deriv_log_sublimation_rate_temperature (z b : ℝ) (hz : 0 < z) (hb : 0 < b) :
    deriv (fun z ↦ log (exp ((-b) / z) / √z)) z = b / z ^ 2 - 1 / (2 * z) := by
  have hder : HasDerivAt (fun z ↦ log (exp ((-b) / z) / √z)) _ z :=
    (((hasDerivAt_const _ (-b)).fun_div (hasDerivAt_id' _) (by positivity)).exp.fun_div ((hasDerivAt_id' _).sqrt (by positivity)) (by positivity)).log (by positivity)
  rw [hder.deriv]
  field_simp
  rw [Real.sq_sqrt (by positivity)]
  ring

/-- The negative slope of the logarithm of the sublimation rate against reciprocal temperature is H/R − T/2. -/
theorem neg_deriv_log_sublimation_rate_reciprocal_temperature (b be : ℝ) (hb : 0 < b) (hbe : 0 < be) :
    -deriv (fun be ↦ log (√be * exp ((-b) * be))) be = b - 1 / (2 * be) := by
  have hder : HasDerivAt (fun be ↦ log (√be * exp ((-b) * be))) _ be :=
    (((hasDerivAt_id' _).sqrt (by positivity)).fun_mul ((hasDerivAt_id' _).const_mul (-b)).exp).log (by positivity)
  rw [hder.deriv]
  field_simp
  rw [Real.sq_sqrt (by positivity)]
  ring

end SublimationRateOfASolidLayer
